import Mathlib

/-!
# Oxygen uptake through a mobile precursor

O₂ arrives at constant flux F on an initially clean surface and chemisorbs through a mobile precursor state; chemisorbed atoms stay in place. The coverage th is the number of adsorbed atoms divided by their number at saturation. The parameter kap is the probability per visit that the precursor desorbs from a filled adsorption unit, divided by the probability per visit that it chemisorbs on or desorbs from an empty one. The sticking probability, relative to its clean-surface value S₀, is taken as (1 − th)/(1 − th + kap·th). The dimensionless exposure is x = g·S₀·F·t/N, with g atoms supplied per chemisorbed molecule, time t and N adsorbed atoms per area at saturation. The uptake law is x = (1 − kap)·th − kap·ln(1 − th).
-/

open Real

namespace OxygenUptakeThroughAMobilePrecursor

/-- The derivative of the relative sticking probability with respect to coverage, taken at zero coverage, is −kap. -/
theorem relative_sticking_slope_at_zero_coverage (kap : ℝ) (hkap : 0 < kap) (hne : 1 - 0 + kap * 0 ≠ 0) :
    deriv (fun th ↦ (1 - th) / (1 - th + kap * th)) 0 = -kap := by
  have hder : HasDerivAt (fun th ↦ (1 - th) / (1 - th + kap * th)) _ 0 :=
    ((hasDerivAt_id' _).const_sub 1).fun_div (((hasDerivAt_id' _).const_sub 1).fun_add ((hasDerivAt_id' _).const_mul kap)) (by positivity)
  rw [hder.deriv]
  ring

/-- The derivative of the exposure given by the uptake law with respect to coverage is the reciprocal of the relative sticking probability. -/
theorem deriv_exposure_eq_inverse_relative_sticking (th kap : ℝ) (hth : 0 < th) (hkap : 0 < kap) (hne : 1 - th ≠ 0) :
    deriv (fun th ↦ (1 - kap) * th - kap * log (1 - th)) th = (1 - th + kap * th) / (1 - th) := by
  have hder : HasDerivAt (fun th ↦ (1 - kap) * th - kap * log (1 - th)) _ th :=
    ((hasDerivAt_id' _).const_mul (1 - kap)).fun_sub ((((hasDerivAt_id' _).const_sub 1).log hne).const_mul kap)
  rw [hder.deriv]
  field_simp
  ring

/-- For kap = 1, the coverage 1 − exp(−x) satisfies the uptake law at every positive exposure x. -/
theorem langmuirian_coverage_satisfies_uptake_law (x : ℝ) (hx : 0 < x) :
    (1 - 1) * (1 - exp (-x)) - 1 * log (1 - (1 - exp (-x))) = x := by
  norm_num

end OxygenUptakeThroughAMobilePrecursor
